import Mathlib

/-!
# Width of a lognormal aerosol under nucleation and coagulation

Spherical particles in a uniform aerosol nucleate and merge by continuum Brownian coagulation. Their volume v is assumed always lognormal, with median v_g; s is the standard deviation of ln(v/v_g), and z = ln(v/v_g)/s. The volume moment of order k is proportional to ∫exp(ksz − z²/2)dz. The moments of orders 0, 1, 2 are m0 (number concentration), m1 (volume fraction) and m2; P = m0·m2/m1² measures the width.

The following rates are taken as given. Nucleation of particles of volume vs, at rate Jn per unit volume, changes m0, m1, m2 at rates Jn, Jn·vs, Jn·vs². Coagulation changes them at rates −Kc·m0², 0, 2·Kc·m1², where Kc is the instantaneous value of (2k_BT/(3μ))·(1 + P^(1/9)), with Boltzmann constant k_B, temperature T and gas viscosity μ. For coagulation alone, x is m0 divided by its initial value, and p is the initial P.
-/

open Real

namespace WidthOfALognormalAerosolUnder

/-- The exponent ksz − z²/2 in the integral for the lognormal moment of order k equals the constant k²s²/2 plus the exponent −(z − ks)²/2 of a Gaussian centred at z = ks. -/
theorem moment_exponent_complete_square (k z s : ℝ) (hs : 0 < s) :
    k * s * z - z ^ 2 / 2 = k ^ 2 * s ^ 2 / 2 - (z - k * s) ^ 2 / 2 := by
  ring

/-- The partial derivatives of P with respect to m0, m1 and m2, multiplied by the nucleation rates Jn, Jn·vs and Jn·vs², sum to (Jn/m0)·(P(1 − 2ξ) + ξ²). Here ξ = vs·m0/m1 is the volume of a nucleus divided by the mean particle volume. -/
theorem nucleation_contribution_to_width_rate (m0 m1 m2 Jn vs : ℝ) (hm0 : 0 < m0) (hm1 : 0 < m1) (hm2 : 0 < m2) (hJn : 0 < Jn)
    (hvs : 0 < vs) :
    deriv (fun m0 ↦ m0 * m2 / m1 ^ 2) m0 * Jn + deriv (fun m1 ↦ m0 * m2 / m1 ^ 2) m1 * Jn * vs + deriv (fun m2 ↦ m0 * m2 / m1 ^ 2) m2 * Jn * vs ^ 2 = Jn / m0 * (m0 * m2 / m1 ^ 2 * (1 - 2 * vs * m0 / m1) + (vs * m0 / m1) ^ 2) := by
  have hder1 : HasDerivAt (fun m0 ↦ m0 * m2 / m1 ^ 2) _ m0 :=
    ((hasDerivAt_id' _).mul_const m2).div_const (m1 ^ 2)
  have hder2 : HasDerivAt (fun m1 ↦ m0 * m2 / m1 ^ 2) _ m1 :=
    (hasDerivAt_const _ (m0 * m2)).fun_div ((hasDerivAt_id' _).fun_pow 2) (by positivity)
  have hder3 : HasDerivAt (fun m2 ↦ m0 * m2 / m1 ^ 2) _ m2 :=
    ((hasDerivAt_id' _).const_mul m0).div_const (m1 ^ 2)
  rw [hder1.deriv, hder2.deriv, hder3.deriv]
  field_simp
  ring

/-- The partial derivatives of P with respect to m0 and m2, multiplied by the coagulation rates −Kc·m0² and 2·Kc·m1², sum to Kc·m0·(2 − P). -/
theorem coagulation_contribution_to_width_rate (m0 m1 m2 Kc : ℝ) (hm0 : 0 < m0) (hm1 : 0 < m1) (hm2 : 0 < m2) (hKc : 0 < Kc) :
    deriv (fun m0 ↦ m0 * m2 / m1 ^ 2) m0 * ((-Kc) * m0 ^ 2) + deriv (fun m2 ↦ m0 * m2 / m1 ^ 2) m2 * 2 * Kc * m1 ^ 2 = Kc * m0 * (2 - m0 * m2 / m1 ^ 2) := by
  have hder1 : HasDerivAt (fun m0 ↦ m0 * m2 / m1 ^ 2) _ m0 :=
    ((hasDerivAt_id' _).mul_const m2).div_const (m1 ^ 2)
  have hder2 : HasDerivAt (fun m2 ↦ m0 * m2 / m1 ^ 2) _ m2 :=
    ((hasDerivAt_id' _).const_mul m0).div_const (m1 ^ 2)
  rw [hder1.deriv, hder2.deriv]
  field_simp
  ring

/-- The width parameter P = 2 + (p − 2)·x, as a function of the surviving number fraction x, satisfies x·dP/dx = P − 2, the equation for coagulation alone. -/
theorem linear_width_solves_coagulation_equation (x p : ℝ) (hx : 0 < x) (hp : 0 < p) :
    x * deriv (fun x ↦ 2 + (p - 2) * x) x = 2 + (p - 2) * x - 2 := by
  have hder : HasDerivAt (fun x ↦ 2 + (p - 2) * x) _ x :=
    ((hasDerivAt_id' _).const_mul (p - 2)).const_add 2
  rw [hder.deriv]
  ring

end WidthOfALognormalAerosolUnder
